import Mathlib

/-!
# Two-step defect formation in a SiO₂ gate oxide: rate equation and initial slope

In a model of a SiO₂ gate oxide under constant bias, a precursor site first captures a hole, after which its Si–O bond ruptures and a defect exists. Both steps are irreversible and first order, with independent waiting times. All sites are identical and start empty and intact. In the theorems, a is the rate constant of hole capture and b that of bond rupture; both are positive, and a ≠ b. The variable t is the time since the start. The probability that a site has become a defect by time t is taken as given:

P(t) = 1 − (a·exp(−b·t) − b·exp(−a·t))/(a − b).

Pfull denotes the value P(t). Since exp(−a·t) is the probability that a site is still empty, 1 − exp(−a·t) − Pfull is the probability that it has captured a hole but is still intact.
-/

open Real

namespace TwoStepDefectFormationInA

/-- For t > 0, the two-step defect probability satisfies dP/dt = b·(1 − exp(−a·t) − P). It grows at the rupture rate constant times the probability that the site has captured a hole but is still intact. -/
theorem defect_probability_satisfies_rate_equation (a b t Pfull : ℝ) (ha : 0 < a) (hb : 0 < b) (ht : 0 < t) (hne : a - b ≠ 0)
    (ePfull : Pfull = 1 - (a * exp ((-b) * t) - b * exp ((-a) * t)) / (a - b)) :
    deriv (fun t ↦ 1 - (a * exp ((-b) * t) - b * exp ((-a) * t)) / (a - b)) t = b * (1 - exp ((-a) * t) - Pfull) := by
  subst ePfull
  have hder : HasDerivAt (fun t ↦ 1 - (a * exp ((-b) * t) - b * exp ((-a) * t)) / (a - b)) _ t :=
    (((((hasDerivAt_id' _).const_mul (-b)).exp.const_mul a).fun_sub (((hasDerivAt_id' _).const_mul (-a)).exp.const_mul b)).div_const (a - b)).const_sub 1
  rw [hder.deriv]
  field_simp
  ring

/-- The time derivative of the two-step defect probability P(t) vanishes at t = 0. -/
theorem defect_probability_has_zero_initial_slope (a b : ℝ) (ha : 0 < a) (hb : 0 < b) (hne : a - b ≠ 0) :
    deriv (fun t ↦ 1 - (a * exp ((-b) * t) - b * exp ((-a) * t)) / (a - b)) 0 = 0 := by
  have hder : HasDerivAt (fun t ↦ 1 - (a * exp ((-b) * t) - b * exp ((-a) * t)) / (a - b)) _ 0 :=
    (((((hasDerivAt_id' _).const_mul (-b)).exp.const_mul a).fun_sub (((hasDerivAt_id' _).const_mul (-a)).exp.const_mul b)).div_const (a - b)).const_sub 1
  rw [hder.deriv]
  ring

end TwoStepDefectFormationInA
